import Mathlib

/-!
# Hydrogen permeation through a palladium membrane: steps toward the required area

A steady, isothermal, ideal H₂–N₂ mixture passes in plug flow at uniform total pressure P along a flat palladium membrane of thickness Lv. Only hydrogen permeates. Each face obeys Sieverts' law: the dissolved H-atom concentration is Sv·√p, with p the adjacent H₂ pressure, pav on the feed side and pbv (uniform) on the permeate side. The atoms diffuse by Fick's law with constant diffusivity Dv; zv is the depth from the feed face.

In the feed, nv is the local H₂ molar flow and iv the constant N₂ molar flow. Further, sv = √(nv/(nv + iv)) is the square root of the H₂ mole fraction, and ev = √(pbv/P). The required membrane area is proportional to the integral of 1/(sv − ev) over nv. For a vacuum permeate (ev = 0), the antiderivative is G(nv) = √(nv(nv + iv)) + iv·arsinh √(nv/iv).
-/

open Real

namespace HydrogenPermeationThroughAPalladiumMembrane

/-- For a linear H-atom concentration profile between the Sieverts values at the two faces, the H₂ flux, half the Fick flux of atoms, equals Dv·Sv/(2·Lv)·(√pav − √pbv). -/
theorem hydrogen_flux_of_linear_concentration_profile (Dv Sv Lv zv pav pbv : ℝ) (hDv : 0 < Dv) (hSv : 0 < Sv) (hLv : 0 < Lv) (hzv : 0 < zv)
    (hpav : 0 < pav) (hpbv : 0 < pbv) :
    (-Dv) * deriv (fun zv ↦ Sv * √pav + (Sv * √pbv - Sv * √pav) * zv / Lv) zv / 2 = Dv * Sv / (2 * Lv) * (√pav - √pbv) := by
  have hder : HasDerivAt (fun zv ↦ Sv * √pav + (Sv * √pbv - Sv * √pav) * zv / Lv) _ zv :=
    (((hasDerivAt_id' _).const_mul (Sv * √pbv - Sv * √pav)).div_const Lv).const_add (Sv * √pav)
  rw [hder.deriv]
  ring

/-- For positive flows, the first term of G, √(nv(nv + iv)), has the derivative (2·nv + iv)/(2√(nv(nv + iv))) with respect to the hydrogen flow nv. -/
theorem derivative_of_square_root_term_of_vacuum_antiderivative (nv iv : ℝ) (hnv : 0 < nv) (hiv : 0 < iv) :
    deriv (fun nv ↦ √(nv * (nv + iv))) nv = (2 * nv + iv) / (2 * √(nv * (nv + iv))) := by
  have hder : HasDerivAt (fun nv ↦ √(nv * (nv + iv))) _ nv :=
    ((hasDerivAt_id' _).fun_mul ((hasDerivAt_id' _).add_const iv)).sqrt (by positivity)
  rw [hder.deriv]
  ring

/-- For positive nitrogen flow, G is zero at zero hydrogen flow. -/
theorem vacuum_antiderivative_vanishes_at_zero_hydrogen_flow (iv : ℝ) (hiv : 0 < iv) :
    √(0 * (0 + iv)) + iv * arsinh (√(0 / iv)) = 0 := by
  norm_num

/-- For positive sv and ev with sv ≠ ev, the area integrand 1/(sv − ev) is the sum of the vacuum term 1/sv and the remainder (ev/sv²)/(1 − ev/sv). -/
theorem area_integrand_splits_into_vacuum_term_and_remainder (sv ev : ℝ) (hsv : 0 < sv) (hev : 0 < ev) (hne : sv - ev ≠ 0) (hne1 : 1 - ev / sv ≠ 0) :
    1 / (sv - ev) = 1 / sv + ev / sv ^ 2 / (1 - ev / sv) := by
  field_simp
  ring

/-- For positive flows, the derivative of nv + iv·ln nv with respect to the hydrogen flow nv is (nv + iv)/nv, the inverse of the H₂ mole fraction. -/
theorem antiderivative_of_inverse_hydrogen_mole_fraction (nv iv : ℝ) (hnv : 0 < nv) (hiv : 0 < iv) :
    deriv (fun nv ↦ nv + iv * log nv) nv = (nv + iv) / nv := by
  have hder : HasDerivAt (fun nv ↦ nv + iv * log nv) _ nv :=
    (hasDerivAt_id' _).fun_add (((hasDerivAt_id' _).log (by positivity)).const_mul iv)
  rw [hder.deriv]
  field_simp

/-- For positive iv and sv with sv² ≠ 1, the hydrogen flow iv·sv²/(1 − sv²) together with the nitrogen flow iv gives the H₂ mole fraction sv². -/
theorem substituted_hydrogen_flow_gives_mole_fraction_sv_squared (iv sv : ℝ) (hiv : 0 < iv) (hsv : 0 < sv) (hne : iv * sv ^ 2 / (1 - sv ^ 2) + iv ≠ 0)
    (hne1 : 1 - sv ^ 2 ≠ 0) :
    iv * sv ^ 2 / (1 - sv ^ 2) / (iv * sv ^ 2 / (1 - sv ^ 2) + iv) = sv ^ 2 := by
  field_simp
  ring

end HydrogenPermeationThroughAPalladiumMembrane
